import Mathlib

/-!
# Decay constants and sheet currents in a two-layer ohmic contact

A metal contact lies on a conducting cap, which is separated by a barrier from a conducting channel. Both layers and both interfaces are uniform and ohmic. The sheet resistances are a for the cap and u for the channel; the specific interface resistances (resistance times area) are p between metal and cap and q for the barrier.

Under the metal, held at zero potential, the layer potentials vary as exp(±λx), with λ⁴ − cs·λ² + a·u/(p·q) = 0. Thus cs is the sum of the two values of λ².

In a stretch without metal, x is the position along the layers, measured from a point within the stretch and increasing towards the metal. The potentials considered there are −a·u/(a + u)·x + a·exp(κx) in the cap and −a·u/(a + u)·x − u·exp(κx) in the channel, with κ = √((a + u)/q). Sheet currents are counted per unit width, positive towards +x.
-/

open Real

namespace DecayConstantsAndSheetCurrentsIn

/-- The discriminant of the quadratic equation for λ² under the metal equals the square of a/p + (a − u)/q plus the term 4·a·u/q². -/
theorem decay_discriminant_eq_sq_add (a u p q cs : ℝ) (ha : 0 < a) (hu : 0 < u) (hp : 0 < p) (hq : 0 < q)
    (ecs : cs = a / p + (a + u) / q) :
    cs ^ 2 - 4 * a * u / (p * q) = (a / p + (a - u) / q) ^ 2 + 4 * a * u / q ^ 2 := by
  subst ecs
  ring

/-- For the given potentials in the stretch without metal, the sheet currents of cap and channel add up to 1 at every x > 0. Each current is minus the derivative of the layer's potential with respect to x, divided by its sheet resistance. -/
theorem cap_current_add_channel_current_eq_one (a u q x : ℝ) (ha : 0 < a) (hu : 0 < u) (hq : 0 < q) (hx : 0 < x) :
    (-deriv (fun x ↦ (-a) * u / (a + u) * x + a * exp (√((a + u) / q) * x)) x) / a - deriv (fun x ↦ (-a) * u / (a + u) * x - u * exp (√((a + u) / q) * x)) x / u = 1 := by
  have hder1 : HasDerivAt (fun x ↦ (-a) * u / (a + u) * x + a * exp (√((a + u) / q) * x)) _ x :=
    ((hasDerivAt_id' _).const_mul ((-a) * u / (a + u))).fun_add (((hasDerivAt_id' _).const_mul (√((a + u) / q))).exp.const_mul a)
  have hder2 : HasDerivAt (fun x ↦ (-a) * u / (a + u) * x - u * exp (√((a + u) / q) * x)) _ x :=
    ((hasDerivAt_id' _).const_mul ((-a) * u / (a + u))).fun_sub (((hasDerivAt_id' _).const_mul (√((a + u) / q))).exp.const_mul u)
  rw [hder1.deriv, hder2.deriv]
  field_simp
  ring

end DecayConstantsAndSheetCurrentsIn
